import Mathlib

/-!
# Gas trapped in a blind hole: onset of condensation and the vapour pressure correction

Liquid resist at pressure p traps gas in a narrow blind hole. At rest the gas pressure is P = p+C, with C the capillary pressure. The gas, sealed at pressure q, is condensable vapour with a mole fraction y of non-condensable gas. The gases are ideal, the temperature T is fixed, and the non-condensable gas does not dissolve. The symbol v denotes the saturation pressure over a flat liquid surface.

Condensation begins at P = v/(1−y). With the vapour at partial pressure v, conservation of the non-condensable gas gives the ratio of gas volume to initial volume as y·q/(P−v).

For incompressible condensate at pressure p, equality of chemical potentials corrects the vapour pressure to v·exp(t·(p−v)), where t is the condensate's molar volume divided by RT, and R is the gas constant. To first order in t this is v+k·(p−v), with k = v·t.
-/

open Real

namespace GasTrappedInABlindHole

/-- At the onset of condensation, P = v/(1−y), the volume ratio y·q/(P−v) from the non-condensable gas balance equals q·(1−y)/v, which is the value q/P of Boyle's law. -/
theorem volume_ratio_at_condensation_onset_eq_boyle_value (v q y : ℝ) (hv : 0 < v) (hq : 0 < q) (hy : 0 < y) (hne : v / (1 - y) - v ≠ 0)
    (hne1 : 1 - y ≠ 0) :
    y * q / (v / (1 - y) - v) = q * (1 - y) / v := by
  grind

/-- The derivative of the corrected vapour pressure v·exp(t·(p−v)) with respect to t, at t = 0, is v·(p−v). -/
theorem vapour_pressure_first_order_coefficient (v p : ℝ) (hv : 0 < v) (hp : 0 < p) :
    deriv (fun t ↦ v * exp (t * (p - v))) 0 = v * (p - v) := by
  have hder : HasDerivAt (fun t ↦ v * exp (t * (p - v))) _ 0 :=
    ((hasDerivAt_id' _).mul_const (p - v)).exp.const_mul v
  rw [hder.deriv]
  norm_num

/-- With the vapour pressure taken as v+k·(p−v) and k ≠ 1, the partial pressure of the non-condensable gas equals 1−k times the uncorrected expression p+C−v with C replaced by C/(1−k). -/
theorem corrected_noncondensable_pressure_factorization (v p C k : ℝ) (hv : 0 < v) (hp : 0 < p) (hC : 0 < C) (hk : 0 < k) (hne : 1 - k ≠ 0) :
    p + C - v - k * (p - v) = (1 - k) * (p + C / (1 - k) - v) := by
  field_simp
  ring

end GasTrappedInABlindHole
